import Mathlib

/-!
# The asymmetric Hubbard dimer: singlet energies, double occupancy and Hartree-exchange energy

Two electrons occupy two sites with hopping t > 0, on-site repulsion U > 0 and potential difference dv = v₂−v₁, where v₁+v₂ = 0. The singlet energies are the roots in En of the characteristic polynomial En((En−U)²−dv²) − 4t²(En−U). The shifted energy is z = En−2U/3, and w = √(U²+3dv²+12t²).

The difference of the site occupations is dn = n₂−n₁, taken positive, and rho = dn/2. In a normalized singlet with nonnegative amplitudes, a1 and a2 are the amplitudes for both electrons on site 1 and on site 2. At fixed rho the state is parametrized by y = (a1+a2)². Its double occupancy is Dy, its interaction energy is U·Dy, and its kinetic energy is −2t√(1−rho²−(1−y)²). The Kohn–Sham determinant has y = 1, and its interaction energy is the Hartree-exchange energy.
-/

open Real

namespace TheAsymmetricHubbardDimerSingletEnergies

/-- For z > 0, the singlet characteristic polynomial at the energy 2U/3 + z equals z³ − w²z/3 + 2U(U² − 9dv² + 18t²)/27, a cubic with no quadratic term. -/
theorem energy_shift_removes_quadratic_term (t U z dv w : ℝ) (ht : 0 < t) (hU : 0 < U) (hz : 0 < z)
    (ew : w = √(U ^ 2 + 3 * dv ^ 2 + 12 * t ^ 2)) :
    (2 * U / 3 + z) * ((2 * U / 3 + z - U) ^ 2 - dv ^ 2) - 4 * t ^ 2 * (2 * U / 3 + z - U) = z ^ 3 - w ^ 2 * z / 3 + 2 * U * (U ^ 2 - 9 * dv ^ 2 + 18 * t ^ 2) / 27 := by
  subst ew
  rw [Real.sq_sqrt (by positivity)]
  ring

/-- At En > 0, the derivative of the singlet characteristic polynomial with respect to En is (En − U)(3En − U) − dv² − 4t². -/
theorem slope_of_characteristic_polynomial (t U En dv : ℝ) (ht : 0 < t) (hU : 0 < U) (hEn : 0 < En) :
    deriv (fun En ↦ En * ((En - U) ^ 2 - dv ^ 2) - 4 * t ^ 2 * (En - U)) En = (En - U) * (3 * En - U) - dv ^ 2 - 4 * t ^ 2 := by
  have hder : HasDerivAt (fun En ↦ En * ((En - U) ^ 2 - dv ^ 2) - 4 * t ^ 2 * (En - U)) _ En :=
    ((hasDerivAt_id' _).fun_mul ((((hasDerivAt_id' _).sub_const U).fun_pow 2).sub_const (dv ^ 2))).fun_sub (((hasDerivAt_id' _).sub_const U).const_mul (4 * t ^ 2))
  rw [hder.deriv]
  ring

/-- For positive rho and y, the amplitudes a1 = (y − rho)/(2√y) and a2 = (y + rho)/(2√y) satisfy a2² − a1² = rho. -/
theorem amplitudes_reproduce_density (rho y a1 a2 : ℝ) (hrho : 0 < rho) (hy : 0 < y) (ea1 : a1 = (y - rho) / (2 * √y))
    (ea2 : a2 = (y + rho) / (2 * √y)) :
    a2 ^ 2 - a1 ^ 2 = rho := by
  subst ea2 ea1
  field_simp
  rw [Real.sq_sqrt (by positivity)]
  ring

/-- For positive rho and y, the amplitudes a1 = (y − rho)/(2√y) and a2 = (y + rho)/(2√y) give the double occupancy a1² + a2² = (y + rho²/y)/2. -/
theorem double_occupancy_from_amplitudes (rho y Dy a1 a2 : ℝ) (hrho : 0 < rho) (hy : 0 < y) (eDy : Dy = (y + rho ^ 2 / y) / 2)
    (ea1 : a1 = (y - rho) / (2 * √y)) (ea2 : a2 = (y + rho) / (2 * √y)) :
    a1 ^ 2 + a2 ^ 2 = Dy := by
  subst ea2 ea1 eDy
  field_simp
  rw [Real.sq_sqrt (by positivity)]
  ring

/-- The Hartree-exchange energy, U times the double occupancy at y = 1 and rho = dn/2, equals U(1 + dn²/4)/2. -/
theorem hartree_exchange_energy_from_occupation_difference (U dn : ℝ) (hU : 0 < U) (hdn : 0 < dn) :
    U * ((1 + (dn / 2) ^ 2 / 1) / 2) = U * (1 + dn ^ 2 / 4) / 2 := by
  ring

/-- For positive rho and y, the double occupancy (y + rho²/y)/2 equals rho + (y − rho)²/(2y). -/
theorem double_occupancy_completed_square (rho y Dy : ℝ) (hrho : 0 < rho) (hy : 0 < y) (eDy : Dy = (y + rho ^ 2 / y) / 2) :
    Dy = rho + (y - rho) ^ 2 / (2 * y) := by
  subst eDy
  field_simp
  ring

/-- At y = rho > 0, the expression for the kinetic energy equals −2t√(2rho(1 − rho)). -/
theorem kinetic_energy_at_y_eq_rho (t rho : ℝ) (ht : 0 < t) (hrho : 0 < rho) :
    (-2) * t * √(1 - rho ^ 2 - (1 - rho) ^ 2) = (-2) * t * √(2 * rho * (1 - rho)) := by
  ring

/-- For rho > 0, the interaction energy U·rho at y = rho minus the Hartree-exchange energy U(1 + rho²)/2 equals −U(1 − rho)²/2. -/
theorem interaction_at_y_eq_rho_minus_hartree_exchange (U rho : ℝ) (hU : 0 < U) (hrho : 0 < rho) :
    U * rho - U * (1 + rho ^ 2) / 2 = (-U) * (1 - rho) ^ 2 / 2 := by
  ring

end TheAsymmetricHubbardDimerSingletEnergies
